import Mathlib

/-!
# Glass transition of a curing resin: the logarithmic law and the DiBenedetto relation

A partly cured resin is treated as an ideal mixture of uncured resin and full network, with entropy continuous at the glass transition. The conversion a is the reacted fraction of epoxy groups; T is absolute temperature. Ta and Tb are the transition temperatures of uncured resin and network, ca and cb their specific heat steps there. L stands for cb/ca and el for ln(Tb/Ta). With Ds = 1−(1−L)·a, the network's weight is fs = L·a/Ds; f is a given value of this weight.

For constant steps, the liquid-minus-glass entropy per unit mass is (1−a)·ca·ln(T/Ta) + a·cb·ln(T/Tb). Its zero gives the logarithmic law for the mixture's transition temperature, Ta·exp(el·fs). The DiBenedetto temperature is Tlin = Ta+(Tb−Ta)·fs. For steps inversely proportional to temperature, entropy continuity reads (1−a)·(T−Ta) = −L·a·(T−Tb).
-/

open Real

namespace GlassTransitionOfACuringResin

/-- For constant steps, the temperature derivative of the liquid-minus-glass entropy is the mixture's specific heat step, (1−a)·ca + a·cb, divided by T. -/
theorem entropy_difference_deriv_temperature (a T Ta Tb ca cb : ℝ) (ha : 0 < a) (hT : 0 < T) (hTa : 0 < Ta) (hTb : 0 < Tb)
    (hca : 0 < ca) (hcb : 0 < cb) :
    deriv (fun T ↦ (1 - a) * ca * log (T / Ta) + a * cb * log (T / Tb)) T = ((1 - a) * ca + a * cb) / T := by
  have hder : HasDerivAt (fun T ↦ (1 - a) * ca * log (T / Ta) + a * cb * log (T / Tb)) _ T :=
    ((((hasDerivAt_id' _).div_const Ta).log (by positivity)).const_mul ((1 - a) * ca)).fun_add ((((hasDerivAt_id' _).div_const Tb).log (by positivity)).const_mul (a * cb))
  rw [hder.deriv]
  field_simp

/-- With L = cb/ca, the weight equals the network's share a·cb of the mixture's specific heat step (1−a)·ca + a·cb. -/
theorem weight_eq_network_share_of_heat_capacity_step (a ca cb : ℝ) (ha : 0 < a) (hca : 0 < ca) (hcb : 0 < cb)
    (hne : 1 - (1 - cb / ca) * a ≠ 0) (hne1 : (1 - a) * ca + a * cb ≠ 0) :
    cb / ca * a / (1 - (1 - cb / ca) * a) = a * cb / ((1 - a) * ca + a * cb) := by
  field_simp
  ring

/-- The ratio fs/(1−fs) is L times the ratio a/(1−a) of reacted to unreacted groups. -/
theorem weight_odds_eq_step_ratio_mul_conversion_odds (a L fs : ℝ) (ha : 0 < a) (hL : 0 < L) (hne : 1 - (1 - L) * a ≠ 0) (hne1 : 1 - fs ≠ 0)
    (hne2 : 1 - a ≠ 0) (efs : fs = L * a / (1 - (1 - L) * a)) :
    fs / (1 - fs) = L * a / (1 - a) := by
  subst efs
  grind

/-- The derivative of the weight with respect to conversion is L/Ds². -/
theorem weight_deriv_conversion (a L Ds : ℝ) (ha : 0 < a) (hL : 0 < L) (hne : 1 - (1 - L) * a ≠ 0) (hne1 : Ds ^ 2 ≠ 0)
    (eDs : Ds = 1 - (1 - L) * a) :
    deriv (fun a ↦ L * a / (1 - (1 - L) * a)) a = L / Ds ^ 2 := by
  subst eDs
  have hder : HasDerivAt (fun a ↦ L * a / (1 - (1 - L) * a)) _ a :=
    ((hasDerivAt_id' _).const_mul L).fun_div (((hasDerivAt_id' _).const_mul (1 - L)).const_sub 1) hne
  rw [hder.deriv]
  ring

/-- Under the logarithmic law, the derivative of the transition temperature with respect to conversion is that temperature, Ta·exp(el·fs), times el·L/Ds². -/
theorem log_law_deriv_conversion (a L el Ta Ds fs : ℝ) (ha : 0 < a) (hL : 0 < L) (hel : 0 < el) (hTa : 0 < Ta)
    (hne : 1 - (1 - L) * a ≠ 0) (hne1 : Ds ^ 2 ≠ 0) (eDs : Ds = 1 - (1 - L) * a)
    (efs : fs = L * a / (1 - (1 - L) * a)) :
    deriv (fun a ↦ Ta * exp (el * (L * a / (1 - (1 - L) * a)))) a = el * Ta * exp (el * fs) * L / Ds ^ 2 := by
  subst efs eDs
  have hder : HasDerivAt (fun a ↦ Ta * exp (el * (L * a / (1 - (1 - L) * a)))) _ a :=
    ((((hasDerivAt_id' _).const_mul L).fun_div (((hasDerivAt_id' _).const_mul (1 - L)).const_sub 1) hne).const_mul el).exp.const_mul Ta
  rw [hder.deriv]
  ring

/-- At zero conversion, the slope of the logarithmic law against conversion is L·el·Ta. -/
theorem log_law_slope_at_zero_conversion (L el Ta : ℝ) (hL : 0 < L) (hel : 0 < el) (hTa : 0 < Ta) (hne : 1 - (1 - L) * 0 ≠ 0) :
    deriv (fun a ↦ Ta * exp (el * (L * a / (1 - (1 - L) * a)))) 0 = L * el * Ta := by
  have hder : HasDerivAt (fun a ↦ Ta * exp (el * (L * a / (1 - (1 - L) * a)))) _ 0 :=
    ((((hasDerivAt_id' _).const_mul L).fun_div (((hasDerivAt_id' _).const_mul (1 - L)).const_sub 1) (by positivity)).const_mul el).exp.const_mul Ta
  rw [hder.deriv]
  simp
  ring

/-- At full conversion, the slope of the logarithmic law against conversion is el·Ta·exp(el)/L. -/
theorem log_law_slope_at_full_conversion (L el Ta : ℝ) (hL : 0 < L) (hel : 0 < el) (hTa : 0 < Ta) (hne : 1 - (1 - L) * 1 ≠ 0) :
    deriv (fun a ↦ Ta * exp (el * (L * a / (1 - (1 - L) * a)))) 1 = el * Ta * exp el / L := by
  have hder : HasDerivAt (fun a ↦ Ta * exp (el * (L * a / (1 - (1 - L) * a)))) _ 1 :=
    ((((hasDerivAt_id' _).const_mul L).fun_div (((hasDerivAt_id' _).const_mul (1 - L)).const_sub 1) (by positivity)).const_mul el).exp.const_mul Ta
  rw [hder.deriv]
  grind

/-- At the conversion f/(L+(1−L)·f), the weight takes the value f. -/
theorem conversion_for_given_weight (f L : ℝ) (hf : 0 < f) (hL : 0 < L) (hne : 1 - (1 - L) * (f / (L + (1 - L) * f)) ≠ 0)
    (hne1 : L + (1 - L) * f ≠ 0) :
    L * (f / (L + (1 - L) * f)) / (1 - (1 - L) * (f / (L + (1 - L) * f))) = f := by
  grind

/-- The DiBenedetto temperature satisfies (1−a)·(Tlin−Ta) = −L·a·(Tlin−Tb), the entropy continuity condition for steps inversely proportional to temperature. -/
theorem dibenedetto_satisfies_inverse_temperature_step_balance (a L Ta Tb fs Tlin : ℝ) (ha : 0 < a) (hL : 0 < L) (hTa : 0 < Ta) (hTb : 0 < Tb)
    (hne : 1 - (1 - L) * a ≠ 0) (efs : fs = L * a / (1 - (1 - L) * a))
    (eTlin : Tlin = Ta + (Tb - Ta) * fs) :
    (1 - a) * (Tlin - Ta) = (-L) * a * (Tlin - Tb) := by
  subst eTlin efs
  grind

/-- At fixed conversion, L times the derivative of the weight with respect to L equals fs·(1−fs). -/
theorem step_ratio_mul_weight_deriv_step_ratio (a L fs : ℝ) (ha : 0 < a) (hL : 0 < L) (hne : 1 - (1 - L) * a ≠ 0)
    (efs : fs = L * a / (1 - (1 - L) * a)) :
    L * deriv (fun L ↦ L * a / (1 - (1 - L) * a)) L = fs * (1 - fs) := by
  subst efs
  have hder : HasDerivAt (fun L ↦ L * a / (1 - (1 - L) * a)) _ L :=
    ((hasDerivAt_id' _).mul_const a).fun_div ((((hasDerivAt_id' _).const_sub 1).mul_const a).const_sub 1) hne
  rw [hder.deriv]
  grind

end GlassTransitionOfACuringResin
